import Mathlib

/-!
# Chemical potentials in an ideal silicon–germanium solution

A single bulk phase, liquid or solid, contains silicon and germanium at fixed temperature T and pressure. The two components mix ideally, and strain and interface energies are set to zero. The amounts of silicon and germanium, in moles of atoms, are nA and nB. The molar Gibbs energies of pure silicon and pure germanium in the same phase are mA and mB, both taken as positive. The symbol w stands for RT, the gas constant times the temperature, and log is the natural logarithm. The total Gibbs energy of the phase is nA·mA + nB·mB + w·(nA·log(nA/(nA + nB)) + nB·log(nB/(nA + nB))). The chemical potential of a component is the derivative of this energy with respect to the amount of that component, with the other amount held fixed.
-/

open Real

namespace ChemicalPotentialsInAnIdealSilicon

/-- The derivative of the total Gibbs energy with respect to the amount of silicon, at fixed amount of germanium, is the molar Gibbs energy of pure silicon plus RT times the logarithm of the silicon mole fraction. -/
theorem silicon_chemical_potential_of_ideal_solution (nA nB mA mB w : ℝ) (hnA : 0 < nA) (hnB : 0 < nB) (hmA : 0 < mA) (hmB : 0 < mB)
    (hw : 0 < w) :
    deriv (fun nA ↦ nA * mA + nB * mB + w * (nA * log (nA / (nA + nB)) + nB * log (nB / (nA + nB)))) nA = mA + w * log (nA / (nA + nB)) := by
  have hder : HasDerivAt (fun nA ↦ nA * mA + nB * mB + w * (nA * log (nA / (nA + nB)) + nB * log (nB / (nA + nB)))) _ nA :=
    (((hasDerivAt_id' _).mul_const mA).add_const (nB * mB)).fun_add ((((hasDerivAt_id' _).fun_mul (((hasDerivAt_id' _).fun_div ((hasDerivAt_id' _).add_const nB) (by positivity)).log (by positivity))).fun_add ((((hasDerivAt_const _ nB).fun_div ((hasDerivAt_id' _).add_const nB) (by positivity)).log (by positivity)).const_mul nB)).const_mul w)
  rw [hder.deriv]
  field_simp
  ring

/-- The derivative of the total Gibbs energy with respect to the amount of germanium, at fixed amount of silicon, is the molar Gibbs energy of pure germanium plus RT times the logarithm of the germanium mole fraction. -/
theorem germanium_chemical_potential_of_ideal_solution (nA nB mA mB w : ℝ) (hnA : 0 < nA) (hnB : 0 < nB) (hmA : 0 < mA) (hmB : 0 < mB)
    (hw : 0 < w) :
    deriv (fun nB ↦ nA * mA + nB * mB + w * (nA * log (nA / (nA + nB)) + nB * log (nB / (nA + nB)))) nB = mB + w * log (nB / (nA + nB)) := by
  have hder : HasDerivAt (fun nB ↦ nA * mA + nB * mB + w * (nA * log (nA / (nA + nB)) + nB * log (nB / (nA + nB)))) _ nB :=
    (((hasDerivAt_id' _).mul_const mB).const_add (nA * mA)).fun_add ((((((hasDerivAt_const _ nA).fun_div ((hasDerivAt_id' _).const_add nA) (by positivity)).log (by positivity)).const_mul nA).fun_add ((hasDerivAt_id' _).fun_mul (((hasDerivAt_id' _).fun_div ((hasDerivAt_id' _).const_add nA) (by positivity)).log (by positivity)))).const_mul w)
  rw [hder.deriv]
  field_simp
  ring

end ChemicalPotentialsInAnIdealSilicon
